import Mathlib

/-!
# Interface height and growth rate in a rotating crystal

A crystal grows upward into its melt while it moves down at speed v and turns at angular speed W (radians per unit time) through a temperature field that is steady in the laboratory. The field is the melting temperature plus g·Z + A·cos φ, where Z is the laboratory height, φ the laboratory azimuth, g the axial temperature gradient and A the amplitude of the temperature wave. For a wave with m crests around the circumference, cos(m·φ) replaces cos φ.

The interface is taken to lie on the melting isotherm, and the field is unaffected by latent heat. The theorems follow a line in the crystal parallel to the axis that is at φ = 0, a warmest azimuth, at time t = 0. On this line, zi is the interface height measured in the crystal, whose height scale coincides with Z at t = 0, and q is a distance above the interface.
-/

open Real

namespace InterfaceHeightAndGrowthRateIn

/-- At a distance q above the interface, the temperature exceeds the melting temperature by g·q. -/
theorem temperature_excess_above_interface (t v W g A q zi : ℝ) (ht : 0 < t) (hv : 0 < v) (hW : 0 < W) (hg : 0 < g) (hA : 0 < A)
    (hq : 0 < q) (ezi : zi = v * t - A / g * cos (W * t)) :
    g * (zi + q - v * t) + A * cos (W * t) = g * q := by
  subst ezi
  field_simp
  ring

/-- The axial growth rate, which is the time derivative of the interface height in the crystal, equals v + (W·A/g)·sin(W·t). -/
theorem axial_growth_rate_eq (t v W g A : ℝ) (ht : 0 < t) (hv : 0 < v) (hW : 0 < W) (hg : 0 < g) (hA : 0 < A) :
    deriv (fun t ↦ v * t - A / g * cos (W * t)) t = v + W * A / g * sin (W * t) := by
  have hder : HasDerivAt (fun t ↦ v * t - A / g * cos (W * t)) _ t :=
    ((hasDerivAt_id' _).const_mul v).fun_sub (((hasDerivAt_id' _).const_mul W).cos.const_mul (A / g))
  rw [hder.deriv]
  ring

/-- For a temperature wave with m crests around the circumference, the axial growth rate equals v + (m·W·A/g)·sin(m·W·t). -/
theorem axial_growth_rate_eq_of_m_crests (t v W g A m : ℝ) (ht : 0 < t) (hv : 0 < v) (hW : 0 < W) (hg : 0 < g) (hA : 0 < A)
    (hm : 0 < m) :
    deriv (fun t ↦ v * t - A / g * cos (m * W * t)) t = v + m * W * A / g * sin (m * W * t) := by
  have hder : HasDerivAt (fun t ↦ v * t - A / g * cos (m * W * t)) _ t :=
    ((hasDerivAt_id' _).const_mul v).fun_sub (((hasDerivAt_id' _).const_mul (m * W)).cos.const_mul (A / g))
  rw [hder.deriv]
  ring

end InterfaceHeightAndGrowthRateIn
